import Mathlib

/-!
# Steady heat balance in a curing epoxy slab: Arrhenius exponent, fixed walls, filler and gas cooling

A curing epoxy slab (half-thickness L, conductivity k) conducts heat, released at a zero-order Arrhenius rate, to its faces. Es is the molar activation energy, Rs the gas constant, Ts the absolute temperature of the walls or cooling gas, and th = θ = (T−Ts)/T* the scaled temperature rise, with T* = Rs·Ts²/Es. At high activation energy, steady profiles obey θ″ + δ·exp(θ) = 0 in xi = x/L (midplane at zero), where δ = q₀L²/(kT*) and q₀ is the heating power per volume at Ts. Solutions are θ = θ(0) − 2·ln(cosh(a·xi)), with parameter a > 0. Walls at Ts give δ = 2a²/cosh²a. Gas cooling imposes −θ′(1) = Bi·θ(1), with Biot number Bi = hL/k and heat transfer coefficient h. With filler spheres (volume fraction ph, conductivity kap times the resin's), Maxwell's formula is assumed for the composite conductivity.
-/

open Real

namespace SteadyHeatBalanceInACuring

/-- When the temperature rises from Ts to Ts + th·T* with th > 0, the Arrhenius exponent −Es/(Rs·T) increases by th/(1 + ε·th), where ε = Rs·Ts/Es. -/
theorem arrhenius_exponent_in_scaled_temperature (th Es Rs Ts : ℝ) (hth : 0 < th) (hEs : 0 < Es) (hRs : 0 < Rs) (hTs : 0 < Ts) :
    Es / (Rs * Ts) - Es / (Rs * (Ts + th * Rs * Ts ^ 2 / Es)) = th / (1 + th * Rs * Ts / Es) := by
  field_simp
  ring

/-- For walls at fixed temperature, the heat release parameter δ = 2a²/cosh²a has the derivative 4a(1 − a·tanh a)/cosh²a with respect to a, for a > 0. -/
theorem fixed_wall_heat_release_parameter_derivative (a : ℝ) (ha : 0 < a) :
    deriv (fun a ↦ 2 * a ^ 2 / (cosh a) ^ 2) a = 4 * a * (1 - a * tanh a) / (cosh a) ^ 2 := by
  have hder : HasDerivAt (fun a ↦ 2 * a ^ 2 / (cosh a) ^ 2) _ a :=
    (((hasDerivAt_id' _).fun_pow 2).const_mul 2).fun_div ((hasDerivAt_id' _).cosh.fun_pow 2) (by positivity)
  rw [hder.deriv]
  simp only [Real.sinh_eq, Real.cosh_eq, Real.tanh_eq_sinh_div_cosh]
  field_simp
  ring

/-- Maxwell's ratio of composite to resin conductivity has the derivative 9·ph/(kap + 2 − ph·(kap − 1))² with respect to kap, for positive kap and ph and a nonzero denominator. -/
theorem maxwell_conductivity_ratio_derivative (kap ph : ℝ) (hkap : 0 < kap) (hph : 0 < ph) (hne : kap + 2 - ph * (kap - 1) ≠ 0)
    (hne1 : (kap + 2 - ph * (kap - 1)) ^ 2 ≠ 0) :
    deriv (fun kap ↦ (kap + 2 + 2 * ph * (kap - 1)) / (kap + 2 - ph * (kap - 1))) kap = 9 * ph / (kap + 2 - ph * (kap - 1)) ^ 2 := by
  have hder : HasDerivAt (fun kap ↦ (kap + 2 + 2 * ph * (kap - 1)) / (kap + 2 - ph * (kap - 1))) _ kap :=
    (((hasDerivAt_id' _).add_const 2).fun_add (((hasDerivAt_id' _).sub_const 1).const_mul (2 * ph))).fun_div (((hasDerivAt_id' _).add_const 2).fun_sub (((hasDerivAt_id' _).sub_const 1).const_mul ph)) hne
  rw [hder.deriv]
  ring

/-- For positive a and Bi, the gas-cooled profile θ(xi) = 2a·tanh(a)/Bi + 2·ln(cosh a) − 2·ln(cosh(a·xi)) satisfies −dθ/dxi = 2a·tanh a at the face xi = 1. -/
theorem gas_cooled_profile_slope_at_face (a Bi : ℝ) (ha : 0 < a) (hBi : 0 < Bi) :
    -deriv (fun xi ↦ 2 * a * tanh a / Bi + 2 * log (cosh a) - 2 * log (cosh (a * xi))) 1 = 2 * a * tanh a := by
  have hder : HasDerivAt (fun xi ↦ 2 * a * tanh a / Bi + 2 * log (cosh a) - 2 * log (cosh (a * xi))) _ 1 :=
    ((((hasDerivAt_id' _).const_mul a).cosh.log (by positivity)).const_mul 2).const_sub (2 * a * tanh a / Bi + 2 * log (cosh a))
  rw [hder.deriv]
  rw [Real.tanh_eq_sinh_div_cosh]
  field_simp

end SteadyHeatBalanceInACuring
